import Mathlib

/-!
# Amplification of hole ellipticity by mask necking

A mask on a dielectric has an elliptical opening with major semiaxis a and minor semiaxis b. A uniform film of thickness s, measured along the wall normal, grows on the wall of the opening and forms a neck, the narrowest section. Ions travel parallel to the hole axis and the neck keeps its shape, so the etched hole has the cross-section of the neck. For s ≤ b²/a, the smallest radius of curvature of the ellipse, the half-lengths of the neck opening along the two axes are a − s and b − s. This geometric result is taken as given. The axis ratio of the hole is then (a − s)/(b − s), compared with a/b before deposition. The theorems are algebra and calculus steps on this expression, which describes the hole for s ≤ b²/a.
-/

open Real

namespace AmplificationOfHoleEllipticityByMask

/-- For a ≠ b and s ≠ b, the excess over 1 of the axis ratio (a − s)/(b − s), divided by the excess over 1 of the initial ratio a/b, equals b/(b − s), a factor that does not contain a. -/
theorem axis_ratio_excess_amplification_factor (a b s : ℝ) (ha : 0 < a) (hb : 0 < b) (hs : 0 < s) (hne : a / b - 1 ≠ 0)
    (hne1 : b - s ≠ 0) :
    ((a - s) / (b - s) - 1) / (a / b - 1) = b / (b - s) := by
  grind

/-- For s ≠ b, the derivative of the axis ratio (a − s)/(b − s) with respect to the film thickness s is (a − b)/(b − s)². -/
theorem axis_ratio_derivative_wrt_film_thickness (a b s : ℝ) (ha : 0 < a) (hb : 0 < b) (hs : 0 < s) (hne : b - s ≠ 0)
    (hne1 : (b - s) ^ 2 ≠ 0) :
    deriv (fun s ↦ (a - s) / (b - s)) s = (a - b) / (b - s) ^ 2 := by
  have hder : HasDerivAt (fun s ↦ (a - s) / (b - s)) _ s :=
    ((hasDerivAt_id' _).const_sub a).fun_div ((hasDerivAt_id' _).const_sub b) hne
  rw [hder.deriv]
  ring

/-- For a ≠ b, the axis ratio (a − s)/(b − s) at the film thickness s = b²/a equals 1 + a/b. -/
theorem axis_ratio_at_limiting_thickness (a b : ℝ) (ha : 0 < a) (hb : 0 < b) (hne : b - b ^ 2 / a ≠ 0) :
    (a - b ^ 2 / a) / (b - b ^ 2 / a) = 1 + a / b := by
  grind

end AmplificationOfHoleEllipticityByMask
